import Mathlib

/-!
# Flow of the reversal amplitude, coupling and fugacity in a long-range Ising chain

An Ising chain with couplings decaying as 1/r^(1+σ) is represented by a two-level system with spin-reversal amplitude Δ, coupled to oscillators with spectrum κΛ^ε ω^σ for frequencies 0 < ω < Λ. Eliminating the fastest oscillators lowers the cutoff Λ in proportion to e^(−l).

The symbols are: g = Δ/Λ; kap is the dimensionless coupling κ; ep is ε = 1 − σ; tt is a step in l; gg is dg/dl; gk is dκ/dl; ytwo is the fugacity y = 2g√κ. Here g, kap and ep are positive.

The premises come from perturbation theory at lowest order in g. A small step tt multiplies Δ by 1 − 2κ·tt and Λ by e^(−tt), and the coupling obeys dκ/dl = εκ − 16κ²g². The expressions for gg and gk enter as hypotheses.
-/

open Real

namespace FlowOfTheReversalAmplitudeCoupling

/-- After a step tt, the dimensionless reversal amplitude is g(1 − 2κ·tt)e^tt. Its derivative with respect to tt at tt = 0 is (1 − 2κ)g. -/
theorem reversal_amplitude_flow_rate (g kap gg : ℝ) (hg : 0 < g) (hkap : 0 < kap) (egg : gg = (1 - 2 * kap) * g) :
    deriv (fun tt ↦ g * (1 - 2 * kap * tt) * exp tt) 0 = gg := by
  subst egg
  have hder : HasDerivAt (fun tt ↦ g * (1 - 2 * kap * tt) * exp tt) _ 0 :=
    ((((hasDerivAt_id' _).const_mul (2 * kap)).const_sub 1).const_mul g).fun_mul (hasDerivAt_id' _).exp
  rw [hder.deriv]
  simp
  ring

/-- Given dg/dl = (1 − 2κ)g and dκ/dl = εκ − 16κ²g², the chain-rule rate (∂y/∂g)·dg/dl + (∂y/∂κ)·dκ/dl of the fugacity y = 2g√κ equals (1 − 2κ + ε/2)y − 2y³. -/
theorem fugacity_flow_from_chain_rule (g kap ep gg gk ytwo : ℝ) (hg : 0 < g) (hkap : 0 < kap) (hep : 0 < ep)
    (egg : gg = (1 - 2 * kap) * g) (egk : gk = ep * kap - 16 * kap ^ 2 * g ^ 2)
    (eytwo : ytwo = 2 * g * √kap) :
    deriv (fun g ↦ 2 * g * √kap) g * gg + deriv (fun kap ↦ 2 * g * √kap) kap * gk = (1 - 2 * kap + ep / 2) * ytwo - 2 * ytwo ^ 3 := by
  subst eytwo egk egg
  have hder1 : HasDerivAt (fun g ↦ 2 * g * √kap) _ g :=
    ((hasDerivAt_id' _).const_mul 2).mul_const (√kap)
  have hder2 : HasDerivAt (fun kap ↦ 2 * g * √kap) _ kap :=
    ((hasDerivAt_id' _).sqrt (by positivity)).const_mul (2 * g)
  rw [hder1.deriv, hder2.deriv]
  field_simp
  rw [Real.sq_sqrt (by positivity)]
  ring

/-- In terms of the fugacity y = 2g√κ, the rate dκ/dl = εκ − 16κ²g² equals εκ − 4κy². -/
theorem coupling_flow_in_terms_of_fugacity (g kap ep gk ytwo : ℝ) (hg : 0 < g) (hkap : 0 < kap) (hep : 0 < ep)
    (egk : gk = ep * kap - 16 * kap ^ 2 * g ^ 2) (eytwo : ytwo = 2 * g * √kap) :
    gk = ep * kap - 4 * kap * ytwo ^ 2 := by
  subst eytwo egk
  field_simp
  rw [Real.sq_sqrt (by positivity)]
  ring

end FlowOfTheReversalAmplitudeCoupling
